import Mathlib

/-!
# Sensitivity of Poisson's ratio and the in-plane shear modulus of a Z-cut quartz plate

A Z-cut quartz plate is modelled as a homogeneous, linearly elastic crystal of class 32, with uniform in-plane stress and free faces. Its normal is a threefold axis, so its in-plane response is isotropic. In the theorems, ms is the biaxial modulus M, gs is the in-plane shear modulus G, and nusym is the in-plane Poisson's ratio ν = (M − 2G)/(M + 2G). The symbols a11, a12, a44 and a14 are the stiffness constants C₁₁, C₁₂, C₄₄ and C₁₄ in Voigt notation, with the threefold axis along z and a twofold axis along x. Relaxation by transverse shear gives G = (C₁₁ − C₁₂)/2 − C₁₄²/C₄₄. The expressions for ν and G are taken as premises, and the theorems compute their derivatives. Both moduli and all four stiffness constants are assumed positive.
-/

open Real

namespace SensitivityOfPoissonSRatioAnd

/-- At fixed shear modulus G, Poisson's ratio ν = (M − 2G)/(M + 2G) varies with the biaxial modulus M according to M ∂ν/∂M = (1 − ν²)/2. -/
theorem poisson_ratio_sensitivity_to_biaxial_modulus (ms gs nusym : ℝ) (hms : 0 < ms) (hgs : 0 < gs)
    (enusym : nusym = (ms - 2 * gs) / (ms + 2 * gs)) :
    ms * deriv (fun ms ↦ (ms - 2 * gs) / (ms + 2 * gs)) ms = (1 - nusym ^ 2) / 2 := by
  subst enusym
  have hder : HasDerivAt (fun ms ↦ (ms - 2 * gs) / (ms + 2 * gs)) _ ms :=
    ((hasDerivAt_id' _).sub_const (2 * gs)).fun_div ((hasDerivAt_id' _).add_const (2 * gs)) (by positivity)
  rw [hder.deriv]
  field_simp
  ring

/-- At fixed biaxial modulus M, Poisson's ratio ν = (M − 2G)/(M + 2G) varies with the in-plane shear modulus G according to G ∂ν/∂G = −(1 − ν²)/2. -/
theorem poisson_ratio_sensitivity_to_shear_modulus (ms gs nusym : ℝ) (hms : 0 < ms) (hgs : 0 < gs)
    (enusym : nusym = (ms - 2 * gs) / (ms + 2 * gs)) :
    gs * deriv (fun gs ↦ (ms - 2 * gs) / (ms + 2 * gs)) gs = (-(1 - nusym ^ 2)) / 2 := by
  subst enusym
  have hder : HasDerivAt (fun gs ↦ (ms - 2 * gs) / (ms + 2 * gs)) _ gs :=
    (((hasDerivAt_id' _).const_mul 2).const_sub ms).fun_div (((hasDerivAt_id' _).const_mul 2).const_add ms) (by positivity)
  rw [hder.deriv]
  field_simp
  ring

/-- At fixed C₁₁, C₁₂ and C₄₄, the derivative of the in-plane shear modulus G = (C₁₁ − C₁₂)/2 − C₁₄²/C₄₄ with respect to C₁₄ is −2C₁₄/C₄₄. -/
theorem shear_modulus_derivative_wrt_c14 (a11 a12 a44 a14 : ℝ) (ha11 : 0 < a11) (ha12 : 0 < a12) (ha44 : 0 < a44) (ha14 : 0 < a14) :
    deriv (fun a14 ↦ (a11 - a12) / 2 - a14 ^ 2 / a44) a14 = (-2) * a14 / a44 := by
  have hder : HasDerivAt (fun a14 ↦ (a11 - a12) / 2 - a14 ^ 2 / a44) _ a14 :=
    (((hasDerivAt_id' _).fun_pow 2).div_const a44).const_sub ((a11 - a12) / 2)
  rw [hder.deriv]
  ring

end SensitivityOfPoissonSRatioAnd
